import Mathlib

/-!
# Liquid–vapour coexistence in a closed cylinder and the van der Waals pressure

A cylinder of internal volume V holds a total mass m of a pure substance at constant temperature T, as liquid and vapour in equilibrium. The saturated liquid has density dl and the saturated vapour density dv. The liquid then has mass dl·(m − dv·V)/(dl − dv).

The Helmholtz energy per unit volume, as a function of density, has a common tangent at dv and dl. Its slope is q, and its value at dv is fv. The two-phase content has the total Helmholtz energy V·(fv + q·(m/V − dv)).

For a van der Waals fluid with pressure P = ρRT/(1 − bρ) − aρ², where R is the Boltzmann constant divided by the molecular mass, x and y are two values of the scaled density bρ, and tau = bRT/a is the scaled temperature. The scaled pressure Pb²/a at x is tau·x/(1 − x) − x².
-/

open Real

namespace LiquidVapourCoexistenceInAClosed

/-- At fixed volume and fixed saturated densities, the derivative of the liquid mass with respect to the total mass is dl/(dl − dv). -/
theorem deriv_liquid_mass_wrt_total_mass (V m dv dl : ℝ) (hV : 0 < V) (hm : 0 < m) (hdv : 0 < dv) (hdl : 0 < dl)
    (hne : dl - dv ≠ 0) :
    deriv (fun m ↦ dl * (m - dv * V) / (dl - dv)) m = dl / (dl - dv) := by
  have hder : HasDerivAt (fun m ↦ dl * (m - dv * V) / (dl - dv)) _ m :=
    (((hasDerivAt_id' _).sub_const (dv * V)).const_mul dl).div_const (dl - dv)
  rw [hder.deriv]
  ring

/-- The pressure of the two-phase content, taken as minus the derivative of its Helmholtz energy with respect to volume at fixed mass, equals q·dv − fv. -/
theorem coexistence_pressure_from_helmholtz_energy (V m dv q fv : ℝ) (hV : 0 < V) (hm : 0 < m) (hdv : 0 < dv) (hq : 0 < q) (hfv : 0 < fv) :
    -deriv (fun V ↦ V * (fv + q * (m / V - dv))) V = q * dv - fv := by
  have hder : HasDerivAt (fun V ↦ V * (fv + q * (m / V - dv))) _ V :=
    (hasDerivAt_id' _).fun_mul (((((hasDerivAt_const _ m).fun_div (hasDerivAt_id' _) (by positivity)).sub_const dv).const_mul q).const_add fv)
  rw [hder.deriv]
  field_simp
  ring

/-- The difference between the scaled van der Waals pressures at the scaled densities x and y, at the same temperature, is x − y times tau/((1 − x)(1 − y)) − x − y. -/
theorem van_der_waals_pressure_difference_factored (x y tau : ℝ) (hx : 0 < x) (hy : 0 < y) (htau : 0 < tau) (hne : 1 - x ≠ 0)
    (hne1 : 1 - y ≠ 0) (hne2 : (1 - x) * (1 - y) ≠ 0) :
    tau * x / (1 - x) - x ^ 2 - tau * y / (1 - y) + y ^ 2 = (x - y) * (tau / ((1 - x) * (1 - y)) - x - y) := by
  field_simp
  ring

end LiquidVapourCoexistenceInAClosed
